import Mathlib

/-!
# Thickness resolution and sampling limit in broadband interferometry

The thickness of a plane-parallel, lossless film in vacuum is found by Fourier analysis of the fringes in its normal-incidence reflection spectrum. The spectrum starts at the vacuum wavelength a, spans the bandwidth B towards longer wavelengths and is read at the uniform wavelength step w. The group index g = n − λ dn/dλ, with n the refractive index and λ the vacuum wavelength, is taken as constant.

Two thicknesses are premises here. The resolution, 1/[2g(1/a − 1/(a + B))], is the approximate spacing at which two film thicknesses separate. The sampling limit, 1/[4g(1/a − 1/(a + w))], is the film thickness at which the fringe phase 4πnd/λ, with d the film thickness, changes by π between the first two readings.
-/

open Real

namespace ThicknessResolutionAndSamplingLimitIn

/-- The thickness resolution of a spectrum with shortest wavelength a and bandwidth B equals (a/(2g))·(1 + a/B). -/
theorem thickness_resolution_in_terms_of_bandwidth (a g B : ℝ) (ha : 0 < a) (hg : 0 < g) (hB : 0 < B)
    (hne : 2 * g * (1 / a - 1 / (a + B)) ≠ 0) :
    1 / (2 * g * (1 / a - 1 / (a + B))) = a * (1 + a / B) / (2 * g) := by
  grind

/-- The sampling limit on the film thickness, set by the first wavelength step w, equals a²/(4gw) + a/(4g). -/
theorem sampling_limit_in_terms_of_wavelength_step (a g w : ℝ) (ha : 0 < a) (hg : 0 < g) (hw : 0 < w)
    (hne : 4 * g * (1 / a - 1 / (a + w)) ≠ 0) :
    1 / (4 * g * (1 / a - 1 / (a + w))) = a ^ 2 / (4 * g * w) + a / (4 * g) := by
  grind

end ThicknessResolutionAndSamplingLimitIn
